import Mathlib

/-!
# Two algebraic steps in the response-function treatment of a sudden charge change in a hydrogen-like ion

A nonrelativistic electron occupies the 1s state ψ of a fixed point charge Z, which suddenly becomes Zp (atomic units). With H′ the new Hamiltonian, the bound-state probabilities follow from the poles of the response F = ⟨ψ|(H′ + kap²/2)⁻¹|ψ⟩, where kap > 0 corresponds to the energy −kap²/2.

The Laplace transform, in the variable s, of the radial function of (H′ + kap²/2)⁻¹ψ obeys a first-order equation with source 8(√Z)³/(s + Z)³. This equation is multiplied by (s + kap)²/(2·kap) and rewritten in x = (s − kap)/(s + kap), with constants Bs = 16·kap·(√Z)³/(Z + kap)³ and qs = (Z − kap)/(Z + kap).

The resulting series for F has denominators n − Zp/kap, where n is the principal quantum number. The probability of level n is the limit of (kap² − (Zp/n)²)·F/2 as kap → Zp/n.
-/

open Real

namespace TwoAlgebraicStepsInTheResponse

/-- At s = kap·(1 + x)/(1 − x), the source 8(√Z)³/(s + Z)³ multiplied by (s + kap)²/(2·kap) equals Bs·(1 − x)/(1 − qs·x)³, for positive Z, kap and x and nonzero denominators. -/
theorem laplace_source_term_after_change_of_variable (Z kap x Bs qs : ℝ) (hZ : 0 < Z) (hkap : 0 < kap) (hx : 0 < x)
    (hne : kap * (kap * (1 + x) / (1 - x) + Z) ^ 3 ≠ 0) (hne1 : 1 - x ≠ 0)
    (hne2 : (1 - qs * x) ^ 3 ≠ 0) (eBs : Bs = 16 * kap * (√Z) ^ 3 / (Z + kap) ^ 3)
    (eqs : qs = (Z - kap) / (Z + kap)) :
    4 * (√Z) ^ 3 * (kap * (1 + x) / (1 - x) + kap) ^ 2 / (kap * (kap * (1 + x) / (1 - x) + Z) ^ 3) = Bs * (1 - x) / (1 - qs * x) ^ 3 := by
  subst eqs eBs
  field_simp
  ring

/-- For positive Zp, kap and real n > 0 with n ≠ Zp/kap, the pole factor (kap² − (Zp/n)²)/2 divided by the denominator n − Zp/kap equals kap·(kap + Zp/n)/(2n). -/
theorem pole_factor_cancels_resonant_denominator (Zp kap n : ℝ) (hZp : 0 < Zp) (hkap : 0 < kap) (hn : 0 < n)
    (hne : 2 * (n - Zp / kap) ≠ 0) :
    (kap ^ 2 - (Zp / n) ^ 2) / (2 * (n - Zp / kap)) = kap * (kap + Zp / n) / (2 * n) := by
  grind

end TwoAlgebraicStepsInTheResponse
